import Mathlib

/-!
# Breakdown loss of a tapered trench-filled superjunction

A fully depleted superjunction layer of thickness Ls and uniform permittivity es has donor density Nds and p-type trenches of acceptor density Nas, repeating with pitch Ps. The trenches narrow with depth x; ts is the tangent of the wall angle from the vertical. The charges balance at mid-depth, unless the trenches are widened by dws at every depth. qs is the elementary charge, and Nss = Nas + Nds.

The pitch-averaged vertical field lies Ks·(x − Ls/2)² below its mid-depth peak, where Ks = qs·Nss·ts/(es·Ps). Breakdown is assumed when this peak reaches the critical field Es, giving the breakdown voltage Es·Ls − Ks·Ls³/12.

Lateral variations are expanded in cosine modes of index n and wavenumber ks = 2πn/Ps. Each potential mode has a Green function with source depth xp that vanishes on the equipotential top and bottom planes.
-/

open Real

namespace BreakdownLossOfATaperedTrench

/-- For the trench width Ps·Nds/(Nas + Nds) − 2·(x − Ls/2)·ts, the charge density averaged over one pitch equals 2·qs·(Nas + Nds)·ts·(x − Ls/2)/Ps. -/
theorem averaged_charge_density_linear_in_depth (x Ls Ps ts Nas Nds qs : ℝ) (hx : 0 < x) (hLs : 0 < Ls) (hPs : 0 < Ps) (hts : 0 < ts)
    (hNas : 0 < Nas) (hNds : 0 < Nds) (hqs : 0 < qs) :
    qs * (Nds * (Ps - (Ps * Nds / (Nas + Nds) - 2 * (x - Ls / 2) * ts)) - Nas * (Ps * Nds / (Nas + Nds) - 2 * (x - Ls / 2) * ts)) / Ps = 2 * qs * (Nas + Nds) * ts * (x - Ls / 2) / Ps := by
  field_simp
  ring

/-- The branch of the Green function used at depths x greater than the source depth xp has the x-derivative −sinh(ks·xp)·cosh(ks·(Ls − x))/sinh(ks·Ls). -/
theorem green_function_slope_below_source (x xp Ls ks : ℝ) (hx : 0 < x) (hxp : 0 < xp) (hLs : 0 < Ls) (hks : 0 < ks) :
    deriv (fun x ↦ sinh (ks * xp) * sinh (ks * (Ls - x)) / (ks * sinh (ks * Ls))) x = (-sinh (ks * xp)) * cosh (ks * (Ls - x)) / sinh (ks * Ls) := by
  have hder : HasDerivAt (fun x ↦ sinh (ks * xp) * sinh (ks * (Ls - x)) / (ks * sinh (ks * Ls))) _ x :=
    ((((hasDerivAt_id' _).const_sub Ls).const_mul ks).sinh.const_mul (sinh (ks * xp))).div_const (ks * sinh (ks * Ls))
  rw [hder.deriv]
  field_simp

/-- The branch of the Green function used at depths x smaller than the source depth xp has the x-derivative cosh(ks·x)·sinh(ks·(Ls − xp))/sinh(ks·Ls). -/
theorem green_function_slope_above_source (x xp Ls ks : ℝ) (hx : 0 < x) (hxp : 0 < xp) (hLs : 0 < Ls) (hks : 0 < ks) :
    deriv (fun x ↦ sinh (ks * x) * sinh (ks * (Ls - xp)) / (ks * sinh (ks * Ls))) x = cosh (ks * x) * sinh (ks * (Ls - xp)) / sinh (ks * Ls) := by
  have hder : HasDerivAt (fun x ↦ sinh (ks * x) * sinh (ks * (Ls - xp)) / (ks * sinh (ks * Ls))) _ x :=
    (((hasDerivAt_id' _).const_mul ks).sinh.mul_const (sinh (ks * (Ls - xp)))).div_const (ks * sinh (ks * Ls))
  rw [hder.deriv]
  field_simp

/-- With the wavenumber 2πn/Ps inserted for ks, the expression 2·qs·Nss/(π·n·es·ks), which serves as the bound on the vertical field of mode n, equals qs·Nss·Ps/(π²·n²·es). -/
theorem mode_field_bound_expression_eq_inverse_square (Ps Nss qs es n : ℝ) (hPs : 0 < Ps) (hNss : 0 < Nss) (hqs : 0 < qs) (hes : 0 < es)
    (hn : 0 < n) :
    2 * qs * Nss / (π * n * es * (2 * π * n / Ps)) = qs * Nss * Ps / (π ^ 2 * n ^ 2 * es) := by
  field_simp

/-- At fixed Es and Ks, the derivative of the breakdown voltage with respect to the thickness Ls is Es − Ks·Ls²/4, the averaged field at the ends of the layer at breakdown. -/
theorem breakdown_voltage_thickness_derivative_eq_end_field (Ls Es Ks : ℝ) (hLs : 0 < Ls) (hEs : 0 < Es) (hKs : 0 < Ks) :
    deriv (fun Ls ↦ Es * Ls - Ks * Ls ^ 3 / 12) Ls = Es - Ks * Ls ^ 2 / 4 := by
  have hder : HasDerivAt (fun Ls ↦ Es * Ls - Ks * Ls ^ 3 / 12) _ Ls :=
    ((hasDerivAt_id' _).const_mul Es).fun_sub ((((hasDerivAt_id' _).fun_pow 3).const_mul Ks).div_const 12)
  rw [hder.deriv]
  ring

/-- At the thickness L* = 2·√(Es/Ks), where the averaged end field vanishes, the breakdown voltage Es·L* − Ks·L*³/12 equals (2/3)·Es·L*. -/
theorem breakdown_voltage_at_zero_end_field_thickness (Es Ks : ℝ) (hEs : 0 < Es) (hKs : 0 < Ks) :
    Es * (2 * √(Es / Ks)) - Ks * (2 * √(Es / Ks)) ^ 3 / 12 = 2 / 3 * Es * 2 * √(Es / Ks) := by
  grind

/-- For trenches wider by dws at every depth, the pitch-averaged charge density equals 2·qs·(Nas + Nds)·ts·(x − Ls/2 − dws/(2·ts))/Ps. Its zero thus lies dws/(2·ts) below mid-depth. -/
theorem wider_trenches_shift_charge_balance_depth (x Ls Ps ts Nas Nds qs dws : ℝ) (hx : 0 < x) (hLs : 0 < Ls) (hPs : 0 < Ps) (hts : 0 < ts)
    (hNas : 0 < Nas) (hNds : 0 < Nds) (hqs : 0 < qs) (hdws : 0 < dws) :
    qs * (Nds * (Ps - (Ps * Nds / (Nas + Nds) + dws - 2 * (x - Ls / 2) * ts)) - Nas * (Ps * Nds / (Nas + Nds) + dws - 2 * (x - Ls / 2) * ts)) / Ps = 2 * qs * (Nas + Nds) * ts * (x - Ls / 2 - dws / (2 * ts)) / Ps := by
  field_simp
  ring

end BreakdownLossOfATaperedTrench
